import Mathlib

/-!
# Groove cut by a polishing particle in pad-limited ploughing, with and without a surface film

A rigid sphere of diameter ds slides over a rigid-plastic barrier metal of hardness Hws. A yielding pad of hardness Hps presses on it with the force (π/4)·ds²·Hps. The sphere touches the wafer with the front half of its cap and cuts a shallow groove of half-width a, depth δ = a²/ds and cross-section 4a³/(3·ds). On bare metal, force balance gives a = ds·√ε, with ε = Hps/(2·Hws).

The metal may also carry a surface film of thickness ts and hardness Hfs, with each point of the contact bearing the hardness of the layer in which it lies. For a groove that reaches the metal, the force balance divided by (π/2)·ds reads Hws·(δ − ts) + Hfs·ts = Hps·ds/2. All lengths and hardnesses are positive.
-/

open Real

namespace GrooveCutByAPolishingParticle

/-- For the half-width a = ds·√ε, with ε = Hps/(2·Hws), the groove cross-section 4a³/(3·ds) equals (4/3)·ds²·ε^(3/2). -/
theorem groove_cross_section_in_terms_of_diameter_and_hardness_ratio (ds Hps Hws : ℝ) (hds : 0 < ds) (hHps : 0 < Hps) (hHws : 0 < Hws) :
    4 * (ds * √(Hps / (2 * Hws))) ^ 3 / (3 * ds) = 4 / 3 * ds ^ 2 * (√(Hps / (2 * Hws))) ^ 3 := by
  field_simp

/-- The groove depth δ = Hps·ds/(2·Hws) + ts·(1 − Hfs/Hws) satisfies the force balance Hws·(δ − ts) + Hfs·ts = Hps·ds/2 of a particle resting on both film and metal. -/
theorem groove_depth_with_film_satisfies_force_balance (ds Hps Hws Hfs ts : ℝ) (hds : 0 < ds) (hHps : 0 < Hps) (hHws : 0 < Hws) (hHfs : 0 < Hfs)
    (hts : 0 < ts) :
    Hws * (Hps * ds / (2 * Hws) + ts * (1 - Hfs / Hws) - ts) + Hfs * ts = Hps * ds / 2 := by
  field_simp
  ring

/-- At the particle diameter ds = 2·Hfs·ts/Hps, the groove depth Hps·ds/(2·Hws) + ts·(1 − Hfs/Hws) equals the film thickness ts. -/
theorem groove_depth_equals_film_thickness_at_threshold_diameter (Hps Hws Hfs ts : ℝ) (hHps : 0 < Hps) (hHws : 0 < Hws) (hHfs : 0 < Hfs) (hts : 0 < ts) :
    Hps * (2 * Hfs * ts / Hps) / (2 * Hws) + ts * (1 - Hfs / Hws) = ts := by
  field_simp
  ring

end GrooveCutByAPolishingParticle
